import Mathlib

/-!
# Methane dose on a germanium wafer during a purge

A germanium wafer stands in a chamber while a purge removes residual methane. The methane partial pressure at time t is pb + (p0 − pb)·exp(−t/tau), with starting pressure p0, background pressure pb and purge time constant tau. In the pressure derivative, the time is called u.

Methane is an ideal gas with a Maxwell velocity distribution at constant temperature T. Arriving molecules stick to free sites with constant probability s and do not desorb. Each adsorbed molecule blocks one site, and the surface is free of methane residue at time 0.

Ns is the number of sites per unit area, and Qs is the number of molecules adsorbed per unit area by time t. Aexp is the time integral of the pressure from 0 to t. The factor g = s/√(2π·m·k·T), with molecular mass m and Boltzmann constant k, is the clean-surface adsorption rate per unit area and unit pressure.
-/

open Real

namespace MethaneDoseOnAGermaniumWafer

/-- The derivative of the methane pressure at a fixed time u with respect to the purge time constant tau is (p0 − pb)·u/tau²·exp(−u/tau). -/
theorem deriv_pressure_wrt_time_constant (p0 pb tau u : ℝ) (hp0 : 0 < p0) (hpb : 0 < pb) (htau : 0 < tau) (hu : 0 < u) :
    deriv (fun tau ↦ pb + (p0 - pb) * exp ((-u) / tau)) tau = (p0 - pb) * u / tau ^ 2 * exp ((-u) / tau) := by
  have hder : HasDerivAt (fun tau ↦ pb + (p0 - pb) * exp ((-u) / tau)) _ tau :=
    (((hasDerivAt_const _ (-u)).fun_div (hasDerivAt_id' _) (by positivity)).exp.const_mul (p0 - pb)).const_add pb
  rw [hder.deriv]
  ring

/-- The time derivative of the adsorbed dose Ns·(1 − exp(−g·Aexp/Ns)) equals the clean-surface adsorption rate at the current pressure times the fraction of free sites, 1 − Qs/Ns. -/
theorem site_blocking_dose_satisfies_rate_equation (p0 pb tau t g Ns Aexp Qs : ℝ) (hp0 : 0 < p0) (hpb : 0 < pb) (htau : 0 < tau)
    (ht : 0 < t) (hg : 0 < g) (hNs : 0 < Ns)
    (eAexp : Aexp = pb * t + (p0 - pb) * tau * (1 - exp ((-t) / tau)))
    (eQs : Qs = Ns * (1 - exp ((-g) * Aexp / Ns))) :
    deriv (fun t ↦ Ns * (1 - exp ((-g) * (pb * t + (p0 - pb) * tau * (1 - exp ((-t) / tau))) / Ns))) t = g * (pb + (p0 - pb) * exp ((-t) / tau)) * (1 - Qs / Ns) := by
  subst eQs eAexp
  have hder : HasDerivAt (fun t ↦ Ns * (1 - exp ((-g) * (pb * t + (p0 - pb) * tau * (1 - exp ((-t) / tau))) / Ns))) _ t :=
    ((((((hasDerivAt_id' _).const_mul pb).fun_add ((((hasDerivAt_id' _).fun_neg.div_const tau).exp.const_sub 1).const_mul ((p0 - pb) * tau))).const_mul (-g)).div_const Ns).exp.const_sub 1).const_mul Ns
  rw [hder.deriv]
  field_simp
  ring

/-- The formula for the adsorbed dose with site blocking gives zero at time 0. -/
theorem site_blocking_dose_zero_at_start (p0 pb tau g Ns : ℝ) (hp0 : 0 < p0) (hpb : 0 < pb) (htau : 0 < tau) (hg : 0 < g)
    (hNs : 0 < Ns) :
    Ns * (1 - exp ((-g) * (pb * 0 + (p0 - pb) * tau * (1 - exp ((-0) / tau))) / Ns)) = 0 := by
  norm_num

end MethaneDoseOnAGermaniumWafer
